import Mathlib

/-!
# Slopes of the band and the d-wave gap at a node of a square-lattice model

A model d-wave layer on a square lattice has the band ε(k) = −2t[cos(k_x a) + cos(k_y a)] − μ and the gap Δ(k) = (Δ₀/2)[cos(k_x a) − cos(k_y a)]. A node, where both vanish, lies at k_x = k_y = K. Near it, k_x = K + (p⊥ − p∥)/√2 and k_y = K + (p⊥ + p∥)/√2, with p⊥ along the zone diagonal, normal to the Fermi line, and p∥ tangent to that line.

In the theorems, ts is the hopping energy t, as0 the lattice spacing a, Ds the gap scale Δ₀ and Ks the wave-vector component K, all positive. The differentiation variables yn and yt are p⊥ and p∥. The constant chemical potential μ is dropped from the differentiated band. The theorems use only that (K, K) lies on the diagonal, not that ε vanishes there.
-/

open Real

namespace SlopesOfTheBandAndThe

/-- At k_x = k_y = K, the derivative of the band energy with respect to p⊥ is 2√2 t a sin(Ka). -/
theorem band_slope_along_diagonal (Ks ts as0 : ℝ) (hKs : 0 < Ks) (hts : 0 < ts) (has0 : 0 < as0) :
    deriv (fun yn ↦ (-2) * ts * (cos ((Ks + (yn - 0) / √2) * as0) + cos ((Ks + (yn + 0) / √2) * as0))) 0 = 2 * √2 * ts * as0 * sin (Ks * as0) := by
  have hder : HasDerivAt (fun yn ↦ (-2) * ts * (cos ((Ks + (yn - 0) / √2) * as0) + cos ((Ks + (yn + 0) / √2) * as0))) _ 0 :=
    ((((((hasDerivAt_id' _).sub_const 0).div_const (√2)).const_add Ks).mul_const as0).cos.fun_add (((((hasDerivAt_id' _).add_const 0).div_const (√2)).const_add Ks).mul_const as0).cos).const_mul ((-2) * ts)
  rw [hder.deriv]
  grind

/-- At k_x = k_y = K, the derivative of the band energy with respect to p∥ is zero, stated as 1 + ∂ε/∂p∥ = 1. -/
theorem band_slope_across_diagonal_vanishes (Ks ts as0 : ℝ) (hKs : 0 < Ks) (hts : 0 < ts) (has0 : 0 < as0) :
    1 + deriv (fun yt ↦ (-2) * ts * (cos ((Ks + (0 - yt) / √2) * as0) + cos ((Ks + (0 + yt) / √2) * as0))) 0 = 1 := by
  have hder : HasDerivAt (fun yt ↦ (-2) * ts * (cos ((Ks + (0 - yt) / √2) * as0) + cos ((Ks + (0 + yt) / √2) * as0))) _ 0 :=
    ((((((hasDerivAt_id' _).const_sub 0).div_const (√2)).const_add Ks).mul_const as0).cos.fun_add (((((hasDerivAt_id' _).const_add 0).div_const (√2)).const_add Ks).mul_const as0).cos).const_mul ((-2) * ts)
  rw [hder.deriv]
  ring

/-- At k_x = k_y = K, the derivative of the d-wave gap with respect to p∥ is Δ₀ a sin(Ka)/√2. -/
theorem gap_slope_across_diagonal (Ks as0 Ds : ℝ) (hKs : 0 < Ks) (has0 : 0 < as0) (hDs : 0 < Ds) :
    deriv (fun yt ↦ Ds / 2 * (cos ((Ks + (0 - yt) / √2) * as0) - cos ((Ks + (0 + yt) / √2) * as0))) 0 = Ds * as0 * sin (Ks * as0) / √2 := by
  have hder : HasDerivAt (fun yt ↦ Ds / 2 * (cos ((Ks + (0 - yt) / √2) * as0) - cos ((Ks + (0 + yt) / √2) * as0))) _ 0 :=
    ((((((hasDerivAt_id' _).const_sub 0).div_const (√2)).const_add Ks).mul_const as0).cos.fun_sub (((((hasDerivAt_id' _).const_add 0).div_const (√2)).const_add Ks).mul_const as0).cos).const_mul (Ds / 2)
  rw [hder.deriv]
  ring

/-- At k_x = k_y = K, the derivative of the d-wave gap with respect to p⊥ is zero, stated as 1 + ∂Δ/∂p⊥ = 1. -/
theorem gap_slope_along_diagonal_vanishes (Ks as0 Ds : ℝ) (hKs : 0 < Ks) (has0 : 0 < as0) (hDs : 0 < Ds) :
    1 + deriv (fun yn ↦ Ds / 2 * (cos ((Ks + (yn - 0) / √2) * as0) - cos ((Ks + (yn + 0) / √2) * as0))) 0 = 1 := by
  have hder : HasDerivAt (fun yn ↦ Ds / 2 * (cos ((Ks + (yn - 0) / √2) * as0) - cos ((Ks + (yn + 0) / √2) * as0))) _ 0 :=
    ((((((hasDerivAt_id' _).sub_const 0).div_const (√2)).const_add Ks).mul_const as0).cos.fun_sub (((((hasDerivAt_id' _).add_const 0).div_const (√2)).const_add Ks).mul_const as0).cos).const_mul (Ds / 2)
  rw [hder.deriv]
  ring

end SlopesOfTheBandAndThe
